import Mathlib

/-!
# Piezoelectric energy harvesting with a bridge rectifier and parallel synchronized switching

A piezoelectric cantilever with capacitance Cs and open-circuit voltage amplitude Vo vibrates sinusoidally at fixed amplitude and angular frequency w. It feeds an ideal diode bridge with constant output voltage Vd. Each rising half-cycle starts at voltage s·Vd. For the bridge alone, s = −1. In the switched circuit, an inductor L with series resistance R inverts the voltage at each displacement extremum, and s is the inversion factor (0 < s < 1). During this underdamped inversion the displacement is frozen; t is the time since switch closure, a = R/(2L) the damping rate, and wd = √(1/(L·Cs) − a²) the ringing angular frequency.

Taken as given are the mean output power w·Cs·Vd·(2Vo − (1−s)Vd)/π, valid for (1−s)Vd < 2Vo, and, at the switched optimum Vd = Vo/(1−s), the output power 1/(1−s) and dissipated power (1+s)/(2(1−s)), both in units of w·Cs·Vo²/π.
-/

open Real

namespace PiezoelectricEnergyHarvestingWithABridge

/-- The electrode voltage during the inversion, divided by its initial value, is exp(−a·t)·(cos(wd·t) + (a/wd)·sin(wd·t)). Its time derivative is −((a² + wd²)/wd)·exp(−a·t)·sin(wd·t). -/
theorem inversion_voltage_time_derivative (t a wd : ℝ) (ht : 0 < t) (ha : 0 < a) (hwd : 0 < wd) :
    deriv (fun t ↦ exp ((-a) * t) * (cos (wd * t) + a / wd * sin (wd * t))) t = (-(a ^ 2 + wd ^ 2)) / wd * exp ((-a) * t) * sin (wd * t) := by
  have hder : HasDerivAt (fun t ↦ exp ((-a) * t) * (cos (wd * t) + a / wd * sin (wd * t))) _ t :=
    ((hasDerivAt_id' _).const_mul (-a)).exp.fun_mul (((hasDerivAt_id' _).const_mul wd).cos.fun_add (((hasDerivAt_id' _).const_mul wd).sin.const_mul (a / wd)))
  rw [hder.deriv]
  field_simp
  ring

/-- For s ≠ 1, the mean output power equals w·Cs/π times the difference between Vo²/(1−s) and (1−s)·(Vd − Vo/(1−s))². -/
theorem output_power_completed_square (w Cs Vo Vd s : ℝ) (hw : 0 < w) (hCs : 0 < Cs) (hVo : 0 < Vo) (hVd : 0 < Vd)
    (hne : 1 - s ≠ 0) :
    w * Cs * Vd * (2 * Vo - (1 - s) * Vd) / π = w * Cs / π * (Vo ^ 2 / (1 - s) - (1 - s) * (Vd - Vo / (1 - s)) ^ 2) := by
  field_simp
  ring

/-- At the output voltage Vd = Vo/2, the mean output power is (3+s)/2 times w·Cs·Vo²/(2π), the power of the bridge alone at that voltage. -/
theorem power_ratio_at_half_open_circuit_voltage (w Cs Vo s : ℝ) (hw : 0 < w) (hCs : 0 < Cs) (hVo : 0 < Vo) :
    w * Cs / π * (Vo / 2) * (2 * Vo - (1 - s) * Vo / 2) / (w * Cs * Vo ^ 2 / (2 * π)) = (3 + s) / 2 := by
  field_simp
  ring

/-- With the given expressions for the powers at the optimum of the switched circuit, the output power divided by the sum of output and dissipated power equals 2/(3+s). -/
theorem efficiency_at_switched_optimum (s : ℝ) (hne : 1 / (1 - s) + (1 + s) / (2 * (1 - s)) ≠ 0) (hne1 : 1 - s ≠ 0)
    (hne2 : 2 * (1 - s) ≠ 0) (hne3 : 3 + s ≠ 0) :
    1 / (1 - s) / (1 / (1 - s) + (1 + s) / (2 * (1 - s))) = 2 / (3 + s) := by
  grind

end PiezoelectricEnergyHarvestingWithABridge
